import Mathlib

/-!
# Stop-layer loss in nonuniform silicon thinning

Silicon on a buried oxide is etched from above, and the oxide is the stop layer. Etching is vertical, starts everywhere at once and ends when the last silicon disappears. Silicon etch rates are constant in time but differ from point to point. The stop is not etched through.

dr is the largest minus the smallest initial silicon thickness. us is half the total spread of the silicon etch rate, divided by the midpoint of that spread, with us < 1. ss is the silicon rate divided by the stop rate at the same point, and is the same everywhere. With T as the mean of the largest and smallest silicon thickness, the stop thickness lost at any point is at most (2·us·T + dr)/(ss·(1 − us)). In the first theorem th is the silicon thickness averaged over the wafer area; in the second th is T.
-/

open Real

namespace StopLayerLossInNonuniformSilicon

/-- With the area-averaged thickness plus half the thickness range inserted for T, the bound on the stop-layer loss equals (2·us·th + (1 + us)·dr)/(ss·(1 − us)). -/
theorem loss_bound_at_area_mean_plus_half_range (th dr us ss : ℝ) (hth : 0 < th) (hdr : 0 < dr) (hus : 0 < us) (hss : 0 < ss)
    (hne : ss * (1 - us) ≠ 0) :
    (2 * us * (th + dr / 2) + dr) / (ss * (1 - us)) = (2 * us * th + (1 + us) * dr) / (ss * (1 - us)) := by
  ring

/-- The derivative of the bound on the stop-layer loss with respect to the relative half-spread us of the etch rate, at fixed th, dr and ss, is (2·th + dr)/(ss·(1 − us)²). -/
theorem deriv_loss_bound_wrt_rate_spread (th dr us ss : ℝ) (hth : 0 < th) (hdr : 0 < dr) (hus : 0 < us) (hss : 0 < ss)
    (hne : ss * (1 - us) ≠ 0) (hne1 : ss * (1 - us) ^ 2 ≠ 0) :
    deriv (fun us ↦ (2 * us * th + dr) / (ss * (1 - us))) us = (2 * th + dr) / (ss * (1 - us) ^ 2) := by
  have hder : HasDerivAt (fun us ↦ (2 * us * th + dr) / (ss * (1 - us))) _ us :=
    ((((hasDerivAt_id' _).const_mul 2).mul_const th).add_const dr).fun_div (((hasDerivAt_id' _).const_sub 1).const_mul ss) hne
  rw [hder.deriv]
  field_simp
  ring

end StopLayerLossInNonuniformSilicon
